import Mathlib

/-!
# Gate-dependent access resistance and apparent channel length in field-effect transistors

A transistor has width w, mask length lm, channel length lm − dl and gate overdrive v. With constant mobility μ and gate capacitance per area Cox, kk = wμCox. The access resistance is assumed to be rr + aa/v, with constants rr and aa, so the total resistance at vanishing drain voltage is R = rr + aa/v + (lm − dl)/(kk·v). The symbol s denotes a shift of the length offset dl.

A contact of length lc is modelled as a transmission line with sheet resistance rs, transfer length lt and contact resistivity ρc = rs·lt². At distance y from the channel edge, per unit drain current, the sheet current is I = sinh((lc − y)/lt)/sinh(lc/lt) and the potential relative to the metal is φ = (rs·lt/w)·cosh((lc − y)/lt)/sinh(lc/lt). All variables of the theorems are taken positive.
-/

open Real

namespace GateDependentAccessResistanceAndApparent

/-- Extended to the mask length dl − kk·aa, the total resistance equals rr at every overdrive v. -/
theorem resistance_lines_pass_through_common_point (kk aa rr dl v : ℝ) (hkk : 0 < kk) (haa : 0 < aa) (hrr : 0 < rr) (hdl : 0 < dl)
    (hv : 0 < v) :
    rr + aa / v + (dl - kk * aa - dl) / (kk * v) = rr := by
  field_simp
  ring

/-- Increasing the length offset dl by s and the access coefficient aa by s/kk leaves the overdrive-dependent part of the total resistance, aa/v + (lm − dl)/(kk·v), unchanged. -/
theorem resistance_invariant_under_offset_shift (kk aa dl lm v s : ℝ) (hkk : 0 < kk) (haa : 0 < aa) (hdl : 0 < dl) (hlm : 0 < lm)
    (hv : 0 < v) (hs : 0 < s) :
    (aa + s / kk) / v + (lm - dl - s) / (kk * v) = aa / v + (lm - dl) / (kk * v) := by
  ring

/-- The derivative of the total resistance with respect to the overdrive v is −(lm − dl + kk·aa)/(kk·v²). -/
theorem resistance_derivative_in_overdrive (kk aa rr dl lm v : ℝ) (hkk : 0 < kk) (haa : 0 < aa) (hrr : 0 < rr) (hdl : 0 < dl)
    (hlm : 0 < lm) (hv : 0 < v) :
    deriv (fun v ↦ rr + aa / v + (lm - dl) / (kk * v)) v = (-(lm - dl + kk * aa)) / (kk * v ^ 2) := by
  have hder : HasDerivAt (fun v ↦ rr + aa / v + (lm - dl) / (kk * v)) _ v :=
    (((hasDerivAt_const _ aa).fun_div (hasDerivAt_id' _) (by positivity)).const_add rr).fun_add ((hasDerivAt_const _ (lm - dl)).fun_div ((hasDerivAt_id' _).const_mul kk) (by positivity))
  rw [hder.deriv]
  field_simp
  ring

/-- The potential and current profiles under the contact satisfy Ohm's law along the sheet, dφ/dy = −(rs/w)·I. -/
theorem contact_profiles_satisfy_ohms_law (y lt lc rs w : ℝ) (hy : 0 < y) (hlt : 0 < lt) (hlc : 0 < lc) (hrs : 0 < rs) (hw : 0 < w) :
    deriv (fun y ↦ rs * lt / w * cosh ((lc - y) / lt) / sinh (lc / lt)) y = (-rs) / w * sinh ((lc - y) / lt) / sinh (lc / lt) := by
  have hder : HasDerivAt (fun y ↦ rs * lt / w * cosh ((lc - y) / lt) / sinh (lc / lt)) _ y :=
    ((((hasDerivAt_id' _).const_sub lc).div_const lt).cosh.const_mul (rs * lt / w)).div_const (sinh (lc / lt))
  rw [hder.deriv]
  field_simp

/-- The current and potential profiles under the contact satisfy the current conservation equation dI/dy = −(w/ρc)·φ, with ρc = rs·lt². -/
theorem contact_profiles_satisfy_current_conservation (y lt lc rs w : ℝ) (hy : 0 < y) (hlt : 0 < lt) (hlc : 0 < lc) (hrs : 0 < rs) (hw : 0 < w) :
    deriv (fun y ↦ sinh ((lc - y) / lt) / sinh (lc / lt)) y = (-w) / (rs * lt ^ 2) * rs * lt / w * cosh ((lc - y) / lt) / sinh (lc / lt) := by
  have hder : HasDerivAt (fun y ↦ sinh ((lc - y) / lt) / sinh (lc / lt)) _ y :=
    (((hasDerivAt_id' _).const_sub lc).div_const lt).sinh.div_const (sinh (lc / lt))
  rw [hder.deriv]
  field_simp

end GateDependentAccessResistanceAndApparent
